import Mathlib

/-!
# Thermionic heat pump with a ballistic vacuum barrier

Two identical plane electrodes at mean temperature Ts exchange electrons without scattering over a barrier of height ph above the Fermi level. Temperature difference and voltage are small. As is the Richardson constant, qs the elementary charge, ks the Boltzmann constant.

The one-way current density is As·Ts²·exp(−(ph − qs·Vs)/(ks·Ts)) at voltage Vs. JV is its derivative with respect to Vs at Vs = 0, JT its derivative with respect to temperature at zero voltage.

For the heat pump, s = ph/(ks·Ts) + 2, and t is the temperature difference divided by Ts. cc is the thermal conductance per area at zero current, radiation included, divided by ks times the one-way particle flux. y is the relative excess of the applied voltage over the Seebeck voltage, and z = s²/cc is the figure of merit ZT.
-/

open Real

namespace ThermionicHeatPumpWithABallistic

/-- The derivative of the one-way thermionic current density with respect to voltage, taken at zero voltage, is qs·As·Ts·exp(−ph/(ks·Ts))/ks. -/
theorem conductance_from_richardson_current (As Ts ph qs ks JV : ℝ) (hAs : 0 < As) (hTs : 0 < Ts) (hph : 0 < ph) (hqs : 0 < qs)
    (hks : 0 < ks)
    (eJV : JV = deriv (fun Vs ↦ As * Ts ^ 2 * exp ((-(ph - qs * Vs)) / (ks * Ts))) 0) :
    JV = qs * As * Ts * exp ((-ph) / (ks * Ts)) / ks := by
  subst eJV
  have hder : HasDerivAt (fun Vs ↦ As * Ts ^ 2 * exp ((-(ph - qs * Vs)) / (ks * Ts))) _ 0 :=
    ((((hasDerivAt_id' _).const_mul qs).const_sub ph).fun_neg.div_const (ks * Ts)).exp.const_mul (As * Ts ^ 2)
  rw [hder.deriv]
  field_simp
  ring

/-- The ratio of the temperature derivative to the voltage derivative of the one-way current density, both at zero voltage, is (ks/qs)·(ph/(ks·Ts) + 2). This is the magnitude of the Seebeck coefficient. -/
theorem seebeck_magnitude_from_current_derivatives (As Ts ph qs ks JT JV : ℝ) (hAs : 0 < As) (hTs : 0 < Ts) (hph : 0 < ph) (hqs : 0 < qs)
    (hks : 0 < ks) (hne : JV ≠ 0)
    (eJT : JT = deriv (fun Ts ↦ As * Ts ^ 2 * exp ((-(ph - qs * 0)) / (ks * Ts))) Ts)
    (eJV : JV = deriv (fun Vs ↦ As * Ts ^ 2 * exp ((-(ph - qs * Vs)) / (ks * Ts))) 0) :
    JT / JV = ks / qs * (ph / (ks * Ts) + 2) := by
  subst eJV eJT
  have hder1 : HasDerivAt (fun Ts ↦ As * Ts ^ 2 * exp ((-(ph - qs * 0)) / (ks * Ts))) _ Ts :=
    (((hasDerivAt_id' _).fun_pow 2).const_mul As).fun_mul ((hasDerivAt_const _ (-(ph - qs * 0))).fun_div ((hasDerivAt_id' _).const_mul ks) (by positivity)).exp
  have hder2 : HasDerivAt (fun Vs ↦ As * Ts ^ 2 * exp ((-(ph - qs * Vs)) / (ks * Ts))) _ 0 :=
    ((((hasDerivAt_id' _).const_mul qs).const_sub ph).fun_neg.div_const (ks * Ts)).exp.const_mul (As * Ts ^ 2)
  rw [hder1.deriv, hder2.deriv]
  field_simp
  ring

/-- When the applied voltage exceeds the Seebeck voltage by the fraction y, the heat pump reaches the fraction (y − cc/s²)/(y(1 + y)) of the Carnot coefficient of performance for a small temperature difference. -/
theorem carnot_fraction_in_terms_of_excess_voltage (s cc t y : ℝ) (hs : 0 < s) (hcc : 0 < cc) (ht : 0 < t) (hy : 0 < y)
    (hne : s * t * (1 + y) * (s * t * (1 + y) - s * t) ≠ 0) :
    t * (s * (s * t * (1 + y)) - (s ^ 2 + cc) * t) / (s * t * (1 + y) * (s * t * (1 + y) - s * t)) = (y - cc / s ^ 2) / (y * (1 + y)) := by
  grind

/-- At the relative excess voltage y = (1 + √(1 + z))/z, the Carnot fraction (y − 1/z)/(y(1 + y)) equals (√(1 + z) − 1)/(√(1 + z) + 1). -/
theorem carnot_fraction_at_given_excess_voltage (z : ℝ) (hz : 0 < z) :
    ((1 + √(1 + z)) / z - 1 / z) / ((1 + √(1 + z)) / z * (1 + (1 + √(1 + z)) / z)) = (√(1 + z) - 1) / (√(1 + z) + 1) := by
  grind

end ThermionicHeatPumpWithABallistic
